import Mathlib

/-!
# Ohnishi number of a styrene–methyl methacrylate copolymer

Ions steadily etch a random copolymer of styrene and methyl methacrylate. Each oxygen atom is assumed to leave with one carbon atom at no cost in ions. The remaining carbon atoms are limiting: each ion removes a fixed average number of them, and all other atoms leave along with them. The Ohnishi number is the number of all atoms divided by the number of limiting carbon atoms.

x is the mole fraction of styrene units and y = 1 − x that of methyl methacrylate units. For styrene and methyl methacrylate respectively, a and b are the Ohnishi numbers of the pure polymers, p and w the limiting carbon atoms per repeat unit; r = p/w. The reduced number is (Ohnishi number − a)/(b − a), as a function (1 − x)/(1 − x + r x). z and eta are the copolymer's oxygen and hydrogen atoms per carbon atom.
-/

open Real

namespace OhnishiNumberOfAStyreneMethyl

/-- The mean of the two Ohnishi numbers a and b, weighted by the limiting carbon each component supplies, equals a plus (b − a) times the reduced number. -/
theorem ohnishi_number_eq_styrene_value_add_reduced_number_term (x a b p w : ℝ) (hx : 0 < x) (ha : 0 < a) (hb : 0 < b) (hp : 0 < p) (hw : 0 < w)
    (hne : x * p + (1 - x) * w ≠ 0) (hne1 : 1 - x + p / w * x ≠ 0) :
    (x * a * p + (1 - x) * b * w) / (x * p + (1 - x) * w) = a + (b - a) * (1 - x) / (1 - x + p / w * x) := by
  grind

/-- At pure methyl methacrylate (x = 0), the derivative of the reduced number with respect to the styrene fraction x is −r. -/
theorem reduced_number_slope_at_pure_methyl_methacrylate (r : ℝ) (hr : 0 < r) (hne : 1 - 0 + r * 0 ≠ 0) :
    deriv (fun x ↦ (1 - x) / (1 - x + r * x)) 0 = -r := by
  have hder : HasDerivAt (fun x ↦ (1 - x) / (1 - x + r * x)) _ 0 :=
    ((hasDerivAt_id' _).const_sub 1).fun_div (((hasDerivAt_id' _).const_sub 1).fun_add ((hasDerivAt_id' _).const_mul r)) (by positivity)
  rw [hder.deriv]
  ring

/-- At pure styrene (y = 0), the derivative of the reduced number with respect to the methyl methacrylate fraction y is 1/r. -/
theorem reduced_number_slope_at_pure_styrene (r : ℝ) (hr : 0 < r) (hne : 0 + r * (1 - 0) ≠ 0) :
    deriv (fun y ↦ y / (y + r * (1 - y))) 0 = 1 / r := by
  have hder : HasDerivAt (fun y ↦ y / (y + r * (1 - y))) _ 0 :=
    (hasDerivAt_id' _).fun_div ((hasDerivAt_id' _).fun_add (((hasDerivAt_id' _).const_sub 1).const_mul r)) (by positivity)
  rw [hder.deriv]
  field_simp
  ring

/-- The reduced number minus its tangent at pure methyl methacrylate, 1 − r x, equals r(r − 1)x²/(1 + (r − 1)x). -/
theorem error_of_tangent_at_pure_methyl_methacrylate (x r : ℝ) (hx : 0 < x) (hr : 0 < r) (hne : 1 - x + r * x ≠ 0)
    (hne1 : 1 + (r - 1) * x ≠ 0) :
    (1 - x) / (1 - x + r * x) - (1 - r * x) = r * (r - 1) * x ^ 2 / (1 + (r - 1) * x) := by
  grind

/-- The reduced number minus its tangent at pure styrene, y/r, equals (r − 1)y²/(r(r − (r − 1)y)). -/
theorem error_of_tangent_at_pure_styrene (y r : ℝ) (hy : 0 < y) (hr : 0 < r) (hne : y + r * (1 - y) ≠ 0)
    (hne1 : r * (r - (r - 1) * y) ≠ 0) :
    y / (y + r * (1 - y)) - y / r = (r - 1) * y ^ 2 / (r * (r - (r - 1) * y)) := by
  grind

/-- At fixed composition, the derivative of the reduced number with respect to the limiting carbon ratio r is −x/(1 − x) at r = 0. -/
theorem reduced_number_slope_in_carbon_ratio_at_zero (x : ℝ) (hx : 0 < x) (hne : 1 - x + 0 * x ≠ 0) (hne1 : 1 - x ≠ 0) :
    deriv (fun r ↦ (1 - x) / (1 - x + r * x)) 0 = (-x) / (1 - x) := by
  have hder : HasDerivAt (fun r ↦ (1 - x) / (1 - x + r * x)) _ 0 :=
    (hasDerivAt_const _ (1 - x)).fun_div (((hasDerivAt_id' _).mul_const x).const_add (1 - x)) (by positivity)
  rw [hder.deriv]
  field_simp
  ring

/-- At fixed composition, the derivative of the reduced number with respect to the limiting carbon ratio r is −x(1 − x) at r = 1, where both repeat units have equally many limiting carbon atoms. -/
theorem reduced_number_slope_in_carbon_ratio_at_one (x : ℝ) (hx : 0 < x) (hne : 1 - x + 1 * x ≠ 0) :
    deriv (fun r ↦ (1 - x) / (1 - x + r * x)) 1 = (-x) * (1 - x) := by
  have hder : HasDerivAt (fun r ↦ (1 - x) / (1 - x + r * x)) _ 1 :=
    (hasDerivAt_const _ (1 - x)).fun_div (((hasDerivAt_id' _).mul_const x).const_add (1 - x)) (by positivity)
  rw [hder.deriv]
  ring

/-- The Ohnishi number, written with the oxygen and hydrogen contents per carbon atom as (1 + eta + z)/(1 − z), equals (2 + eta)/(1 − z) minus 1. -/
theorem ohnishi_number_eq_pole_term_sub_one (z eta : ℝ) (hz : 0 < z) (heta : 0 < eta) (hne : 1 - z ≠ 0) :
    (1 + eta + z) / (1 - z) = (2 + eta) / (1 - z) - 1 := by
  field_simp
  ring

/-- At fixed hydrogen content eta, the derivative of the Ohnishi number with respect to the oxygen content z is 2 + eta at z = 0. -/
theorem ohnishi_number_slope_at_zero_oxygen (eta : ℝ) (heta : 0 < eta) :
    deriv (fun z ↦ (1 + eta + z) / (1 - z)) 0 = 2 + eta := by
  have hder : HasDerivAt (fun z ↦ (1 + eta + z) / (1 - z)) _ 0 :=
    ((hasDerivAt_id' _).const_add (1 + eta)).fun_div ((hasDerivAt_id' _).const_sub 1) (by positivity)
  rw [hder.deriv]
  ring

end OhnishiNumberOfAStyreneMethyl
